import Mathlib

/-!
# Maximum-entropy spectral weight: the entropy integrand and the two-level quartic

A spectral weight c(E) is reconstructed from imaginary-time data by maximising αS − χ²/2, where χ² is the misfit, α > 0, and S = ∫[c − m − c ln(c/m)] dE is the entropy relative to a positive default model m(E). In the theorems, cc and mm are the positive values of c and m at one energy, and log is the natural logarithm.

For equally spaced times τᵢ = i·t (i = 0, …, 4), the kernel exp(−τᵢE) equals xⁱ with x = exp(−tE). A narrow-peak ansatz for two levels E₀ < E₁ takes the leading part of −ln(c/m) proportional to g(x) = (x − x₀)²(x − x₁)², with xₙ = exp(−tEₙ). Here E₀ = 0, so x₀ = 1; xx stands for x and xb for x₁, the value at the upper level.
-/

open Real

namespace MaximumEntropySpectralWeightTheEntropy

/-- For positive c and m, the entropy integrand c − m − c ln(c/m) equals −m·f(c/m), where f(y) = y ln y − y + 1. -/
theorem entropy_integrand_in_terms_of_weight_ratio (cc mm : ℝ) (hcc : 0 < cc) (hmm : 0 < mm) :
    cc - mm - cc * log (cc / mm) = (-mm) * (cc / mm * log (cc / mm) - cc / mm + 1) := by
  field_simp
  ring

/-- For positive c and m, the derivative of the entropy integrand c − m − c ln(c/m) with respect to c, at fixed m, is −ln(c/m). -/
theorem entropy_integrand_deriv_eq_neg_log_ratio (cc mm : ℝ) (hcc : 0 < cc) (hmm : 0 < mm) :
    deriv (fun cc ↦ cc - mm - cc * log (cc / mm)) cc = -log (cc / mm) := by
  have hder : HasDerivAt (fun cc ↦ cc - mm - cc * log (cc / mm)) _ cc :=
    ((hasDerivAt_id' _).sub_const mm).fun_sub ((hasDerivAt_id' _).fun_mul (((hasDerivAt_id' _).div_const mm).log (by positivity)))
  rw [hder.deriv]
  field_simp
  ring

/-- With the lower level at x₀ = 1, the quartic g(x) = (x − 1)²(x − x₁)² has the coefficients x₁², −2x₁(1 + x₁), (1 + x₁)² + 2x₁, −2(1 + x₁) and 1, in ascending powers of x. -/
theorem two_level_quartic_expansion (xx xb : ℝ) (hxx : 0 < xx) (hxb : 0 < xb) :
    (xx - 1) ^ 2 * (xx - xb) ^ 2 = xb ^ 2 - 2 * xb * (1 + xb) * xx + ((1 + xb) ^ 2 + 2 * xb) * xx ^ 2 - 2 * (1 + xb) * xx ^ 3 + xx ^ 4 := by
  ring

end MaximumEntropySpectralWeightTheEntropy
